import Mathlib

/-!
# Field-driven trap hopping in an amorphous chalcogenide

Carriers of charge magnitude q in an amorphous chalcogenide hop between traps in adjacent planes a distance dh apart. Without a field, the energy rises linearly to the barrier Eb halfway between two traps and falls linearly after it. A uniform field of magnitude fld, perpendicular to the planes, lowers the forward barrier and raises the reverse barrier by w = q·fld·dh/2, with w < Eb. A carrier facing an empty trap crosses a barrier B at the rate exp(−B/th)/t0, where th is the thermal energy kT, b = 1/th, and t0 is the attempt time. All planes are equally filled, and Nt is the number of carriers per unit volume that face an empty trap in the forward direction. Nt and t0 do not depend on field or temperature. The net current density is q·Nt·dh times the difference between the forward and reverse rates.
-/

open Real

namespace FieldDrivenTrapHoppingInAn

/-- The derivative of the current density with respect to the field at zero field, which is the ohmic conductivity, equals q²·Nt·dh²/(t0·th)·exp(−Eb/th). -/
theorem ohmic_conductivity_from_hopping_current (Eb q Nt dh t0 th : ℝ) (hEb : 0 < Eb) (hq : 0 < q) (hNt : 0 < Nt) (hdh : 0 < dh)
    (ht0 : 0 < t0) (hth : 0 < th) :
    deriv (fun fld ↦ 2 * q * Nt * dh / t0 * exp ((-Eb) / th) * sinh (q * fld * dh / (2 * th))) 0 = q ^ 2 * Nt * dh ^ 2 / (t0 * th) * exp ((-Eb) / th) := by
  have hder : HasDerivAt (fun fld ↦ 2 * q * Nt * dh / t0 * exp ((-Eb) / th) * sinh (q * fld * dh / (2 * th))) _ 0 :=
    ((((hasDerivAt_id' _).const_mul q).mul_const dh).div_const (2 * th)).sinh.const_mul (2 * q * Nt * dh / t0 * exp ((-Eb) / th))
  rw [hder.deriv]
  simp
  ring

/-- The apparent activation energy, which is minus the derivative with respect to b of the logarithm of the current's temperature-dependent factor exp(−b·Eb)·sinh(b·w) at fixed w, equals Eb − w·coth(b·w). -/
theorem apparent_activation_energy_at_fixed_field (b Eb w : ℝ) (hb : 0 < b) (hEb : 0 < Eb) (hw : 0 < w) :
    -deriv (fun b ↦ log (exp ((-b) * Eb) * sinh (b * w))) b = Eb - w * cosh (b * w) / sinh (b * w) := by
  have hder : HasDerivAt (fun b ↦ log (exp ((-b) * Eb) * sinh (b * w))) _ b :=
    (((hasDerivAt_id' _).fun_neg.mul_const Eb).exp.fun_mul ((hasDerivAt_id' _).mul_const w).sinh).log (by positivity)
  rw [hder.deriv]
  field_simp
  ring

end FieldDrivenTrapHoppingInAn
